import Mathlib

/-!
# Algebra and calculus steps for the rate law of cubic autocatalysis

In a well-mixed, isothermal batch of constant volume, the single irreversible reaction A + 2 B → 3 B runs at the rate ks·a·b², where a and b are the concentrations of A and B and ks is the rate coefficient. Each reaction event removes one A and adds one B net, so the total concentration cs = a + b stays constant and a = cs − b. The variable x = b/cs is the fraction of this total that is present as B. With the scaled time τ = ks·cs²·t, where t is the time, the rate law becomes dx/dτ = x²(1 − x). The right-hand side is called the scaled rate.
-/

open Real

namespace AlgebraAndCalculusStepsForThe

/-- For positive x other than 1, the reciprocal of the scaled rate x²(1 − x) is the sum of the partial fractions 1/x², 1/x and 1/(1 − x). -/
theorem inv_scaled_rate_partial_fractions (x : ℝ) (hx : 0 < x) (hne : x ^ 2 * (1 - x) ≠ 0) (hne1 : 1 - x ≠ 0) :
    1 / (x ^ 2 * (1 - x)) = 1 / x ^ 2 + 1 / x + 1 / (1 - x) := by
  field_simp
  ring

/-- For positive x, the derivative of the scaled rate x²(1 − x) with respect to x is x(2 − 3x). -/
theorem deriv_scaled_rate (x : ℝ) (hx : 0 < x) :
    deriv (fun x ↦ x ^ 2 * (1 - x)) x = x * (2 - 3 * x) := by
  have hder : HasDerivAt (fun x ↦ x ^ 2 * (1 - x)) _ x :=
    ((hasDerivAt_id' _).fun_pow 2).fun_mul ((hasDerivAt_id' _).const_sub 1)
  rw [hder.deriv]
  ring

/-- When the concentration of B is 2·cs/3, the reaction rate ks·a·b² equals 4·ks·cs³/27. -/
theorem reaction_rate_at_two_thirds_of_total (cs ks : ℝ) (hcs : 0 < cs) (hks : 0 < ks) :
    ks * (cs - 2 * cs / 3) * (2 * cs / 3) ^ 2 = 4 * ks * cs ^ 3 / 27 := by
  ring

end AlgebraAndCalculusStepsForThe
